import Mathlib

/-!
# Intensity of the bending bands of a linear molecule: scale, rotational exponent and weight of a state

A linear rigid-rotor molecule in a thermal gas at temperature T has a doubly degenerate harmonic bend of wavenumber ww and rotational constant B (a wavenumber). Its transverse dipole moment is linear in the mass-weighted bending coordinates, with slope mud. In SI units, e0 is the vacuum permittivity, hh Planck's constant and cc the speed of light; u = hh·cc·B/(kT), with Boltzmann's constant k, and et = B/ww.

The quantum numbers, treated as real, are v (bend), l (signed angular momentum about the axis) and J (rotation). A step (v, l) → (v+1, l+s), s = ±1, has the vibrational factor f_s(v, l) = (v + s·l + 2)/4, relative to the fundamental's squared transition moment. Absorption and stimulated emission have the mean wavenumbers ww·(1 + et) and ww·(1 − et). Intensity means the net absorption cross-section per molecule, integrated over wavenumber.
-/

open Real

namespace IntensityOfTheBendingBandsOf

/-- The reference intensity, the product of the golden-rule constant 2π²/(3·e0·hh·cc), the wavenumber ww and the fundamental's squared transition moment ħ·mud²/Ω, with ħ = hh/(2π) and Ω = 2π·cc·ww, equals mud²/(6·e0·cc²). -/
theorem reference_intensity_from_dipole_derivative (ww e0 hh cc mud : ℝ) (hww : 0 < ww) (he0 : 0 < e0) (hhh : 0 < hh) (hcc : 0 < cc)
    (hmud : 0 < mud) :
    2 * π ^ 2 / (3 * e0 * hh * cc) * ww * (hh / (2 * π)) * mud ^ 2 / (2 * π * cc * ww) = mud ^ 2 / (6 * e0 * cc ^ 2) := by
  field_simp
  ring

/-- With t_J = u·(J² − l²) and J > 0, the rotational Boltzmann exponent −u·(J(J+1) − l²) equals u/2 minus the midpoint of t_J and t_(J+1). -/
theorem rotational_boltzmann_exponent_in_midpoint_form (u J l : ℝ) (hu : 0 < u) (hJ : 0 < J) :
    u / 2 - (u * (J ^ 2 - l ^ 2) + u * ((J + 1) ^ 2 - l ^ 2)) / 2 = (-u) * (J * (J + 1) - l ^ 2) := by
  ring

/-- For a state (v, l), the two upward factors f₊(v, l) + f₋(v, l), weighted by 1 + et for absorption, minus the two downward factors f₊(v−1, l−1) + f₋(v−1, l+1), weighted by 1 − et for stimulated emission, give 1 + et·(1 + v), independent of l. -/
theorem net_intensity_weight_of_bending_state (et v l : ℝ) (het : 0 < et) :
    (1 + et) * ((v + l + 2) / 4 + (v - l + 2) / 4) - (1 - et) * ((v - 1 + (l - 1) + 2) / 4 + (v - 1 - (l + 1) + 2) / 4) = 1 + et * (1 + v) := by
  ring

end IntensityOfTheBendingBandsOf
